import Mathlib

/-!
# Spin asymmetry in the Bohr–Weisskopf effect

An s1/2 electron with angular momentum J couples to one nucleon at position R = (X,Y,Z), with direction n. Inside the nuclear radius rn, the product fg of the electron's radial functions is taken proportional to the radius; bs is the fraction of a₀ = ∫₀^∞ fg dr arising there. The electron's vector potential inside the nucleus is then Ca₀[1 − 3·bs·|R|²/(5·rn²)] J×R, with C constant.

The nucleon has orbital number l, spin σ/2 and total angular momentum q, the nuclear spin (in units of ħ). In the state of maximal projection, the spin asymmetry ζ is defined by ⟨(σ·n)n_z⟩ = ⟨σ_z⟩(1−2ζ)/3. The following values are taken as given: ⟨σ_z⟩ = 1 for q = l+1/2, ⟨σ_z⟩ = −q/(q+1) for q = l−1/2, and ⟨(σ·n)n_z⟩ = 1/[2(q+1)] in both cases.
-/

open Real

namespace SpinAsymmetryInTheBohrWeisskopf

/-- For J a unit vector along z, minus the Z-derivative of the y-component of the vector potential, in units of Ca₀, equals 2·3·bs·X·Z/(5·rn²). This is the x-component of the electron's magnetic field inside the nucleus. -/
theorem transverse_field_from_vector_potential (rn bs X Y Z : ℝ) (hrn : 0 < rn) (hbs : 0 < bs) :
    -deriv (fun Z ↦ (1 - 3 * bs * (X ^ 2 + Y ^ 2 + Z ^ 2) / (5 * rn ^ 2)) * X) Z = 2 * (3 * bs * X * Z / (5 * rn ^ 2)) := by
  have hder : HasDerivAt (fun Z ↦ (1 - 3 * bs * (X ^ 2 + Y ^ 2 + Z ^ 2) / (5 * rn ^ 2)) * X) _ Z :=
    ((((((hasDerivAt_id' _).fun_pow 2).const_add (X ^ 2 + Y ^ 2)).const_mul (3 * bs)).div_const (5 * rn ^ 2)).const_sub 1).mul_const X
  rw [hder.deriv]
  ring

/-- With ⟨σ_z⟩ = 1, as for q = l + 1/2, the value ζ = (2q − 1)/[4(q + 1)] satisfies ⟨σ_z⟩(1 − 2ζ)/3 = 1/[2(q + 1)]. -/
theorem spin_asymmetry_relation_for_l_plus_half (q : ℝ) (hq : 0 < q) :
    (1 - 2 * (2 * q - 1) / (4 * (q + 1))) / 3 = 1 / (2 * (q + 1)) := by
  field_simp
  ring

/-- With ⟨σ_z⟩ = −q/(q + 1), as for q = l − 1/2, the value ζ = (2q + 3)/(4q) satisfies ⟨σ_z⟩(1 − 2ζ)/3 = 1/[2(q + 1)]. -/
theorem spin_asymmetry_relation_for_l_minus_half (q : ℝ) (hq : 0 < q) :
    (-(q / (q + 1))) * (1 - 2 * (2 * q + 3) / (4 * q)) / 3 = 1 / (2 * (q + 1)) := by
  field_simp
  ring

end SpinAsymmetryInTheBohrWeisskopf
